import Mathlib

/-!
# Trip current and gain in clamped bit-line sensing of a NAND cell

A NAND cell draws constant current j from a bit line (capacitance cB), linked by a clamp transistor to a sense node (capacitance cS, precharged to p). Leakage and coupling are neglected. A downward gate step d lowers the ideal clamp's bit-line level from b + d to b. The bit line falls, is held at b, then joins the sense node. By strobe time tt the cell removes charge qq = j·tt; a latch trips if the sense node has fallen by dl. For a latch threshold above the clamp level, the trip current is (cB·d + cS·dl)/tt. For an exponential clamp, uu is the slope voltage and s the time since the step.

Exceptions: in the gate-voltage sensitivity, p and b are the gate voltages before and after the step; in the latch-threshold sensitivity, b is the latch threshold.
-/

open Real

namespace TripCurrentAndGainInClamped

/-- The common voltage of the joined nodes, as given by charge balance, equals the clamp level b minus cB/(cB + cS) times the excess of the extra drop j·tt/cB − d over its value (p − b)·cS/cB at equalisation. -/
theorem joined_node_voltage_in_terms_of_extra_drop (cB cS j tt d b p : ℝ) (hcB : 0 < cB) (hcS : 0 < cS) (hj : 0 < j) (htt : 0 < tt)
    (hd : 0 < d) (hb : 0 < b) (hp : 0 < p) :
    (cB * (b + d) + cS * p - j * tt) / (cB + cS) = b - cB / (cB + cS) * (j * tt / cB - d - (p - b) * cS / cB) := by
  field_simp
  ring

/-- With the nodes joined, the gain, written as −cB times the derivative of their common voltage with respect to the removed charge qq, equals cB/(cB + cS). -/
theorem joined_node_gain (cB cS d b p qq : ℝ) (hcB : 0 < cB) (hcS : 0 < cS) (hd : 0 < d) (hb : 0 < b) (hp : 0 < p)
    (hqq : 0 < qq) :
    (-cB) * deriv (fun qq ↦ (cB * (b + d) + cS * p - qq) / (cB + cS)) qq = cB / (cB + cS) := by
  have hder : HasDerivAt (fun qq ↦ (cB * (b + d) + cS * p - qq) / (cB + cS)) _ qq :=
    ((hasDerivAt_id' _).const_sub (cB * (b + d) + cS * p)).div_const (cB + cS)
  rw [hder.deriv]
  ring

/-- The logarithmic sensitivity of the trip current to the bit-line capacitance cB is one minus the latch share cS·dl/(cB·d + cS·dl) of the charge needed to trip. -/
theorem trip_current_log_sensitivity_to_bit_line_capacitance (cB cS tt d dl : ℝ) (hcB : 0 < cB) (hcS : 0 < cS) (htt : 0 < tt) (hd : 0 < d)
    (hdl : 0 < dl) :
    cB * deriv (fun cB ↦ log ((cB * d + cS * dl) / tt)) cB = 1 - cS * dl / (cB * d + cS * dl) := by
  have hder : HasDerivAt (fun cB ↦ log ((cB * d + cS * dl) / tt)) _ cB :=
    ((((hasDerivAt_id' _).mul_const d).add_const (cS * dl)).div_const tt).log (by positivity)
  rw [hder.deriv]
  field_simp
  ring

/-- The logarithmic sensitivity of the trip current to the sense-node capacitance cS equals the latch share cS·dl/(cB·d + cS·dl). -/
theorem trip_current_log_sensitivity_to_sense_node_capacitance (cB cS tt d dl : ℝ) (hcB : 0 < cB) (hcS : 0 < cS) (htt : 0 < tt) (hd : 0 < d)
    (hdl : 0 < dl) :
    cS * deriv (fun cS ↦ log ((cB * d + cS * dl) / tt)) cS = cS * dl / (cB * d + cS * dl) := by
  have hder : HasDerivAt (fun cS ↦ log ((cB * d + cS * dl) / tt)) _ cS :=
    ((((hasDerivAt_id' _).mul_const dl).const_add (cB * d)).div_const tt).log (by positivity)
  rw [hder.deriv]
  field_simp

/-- The logarithmic sensitivity of the trip current to the strobe time tt is −1. -/
theorem trip_current_log_sensitivity_to_strobe_time (cB cS tt d dl : ℝ) (hcB : 0 < cB) (hcS : 0 < cS) (htt : 0 < tt) (hd : 0 < d)
    (hdl : 0 < dl) :
    tt * deriv (fun tt ↦ log ((cB * d + cS * dl) / tt)) tt = -1 := by
  have hder : HasDerivAt (fun tt ↦ log ((cB * d + cS * dl) / tt)) _ tt :=
    ((hasDerivAt_const _ (cB * d + cS * dl)).fun_div (hasDerivAt_id' _) (by positivity)).log (by positivity)
  rw [hder.deriv]
  field_simp
  ring

/-- With the clamp gate stepping from the voltage p down to the evaluation voltage b, the derivative of the trip current with respect to b is −cB/tt. -/
theorem trip_current_sensitivity_to_evaluation_gate_voltage (cB cS tt dl b p : ℝ) (hcB : 0 < cB) (hcS : 0 < cS) (htt : 0 < tt) (hdl : 0 < dl)
    (hb : 0 < b) (hp : 0 < p) :
    deriv (fun b ↦ (cB * (p - b) + cS * dl) / tt) b = (-cB) / tt := by
  have hder : HasDerivAt (fun b ↦ (cB * (p - b) + cS * dl) / tt) _ b :=
    ((((hasDerivAt_id' _).const_sub p).const_mul cB).add_const (cS * dl)).div_const tt
  rw [hder.deriv]
  ring

/-- With the sense node precharged to p, the derivative of the trip current with respect to the latch threshold b is −cS/tt. -/
theorem trip_current_sensitivity_to_latch_threshold (cB cS tt d b p : ℝ) (hcB : 0 < cB) (hcS : 0 < cS) (htt : 0 < tt) (hd : 0 < d)
    (hb : 0 < b) (hp : 0 < p) :
    deriv (fun b ↦ (cB * d + cS * (p - b)) / tt) b = (-cS) / tt := by
  have hder : HasDerivAt (fun b ↦ (cB * d + cS * (p - b)) / tt) _ b :=
    ((((hasDerivAt_id' _).const_sub p).const_mul cS).const_add (cB * d)).div_const tt
  rw [hder.deriv]
  ring

/-- While the clamp holds the bit line, the sense-node voltage at the strobe falls with the cell current j at the slope tt/cS, which does not contain the bit-line capacitance. -/
theorem sense_voltage_slope_with_cell_current_while_clamp_holds (cB cS j tt d p : ℝ) (hcB : 0 < cB) (hcS : 0 < cS) (hj : 0 < j) (htt : 0 < tt)
    (hd : 0 < d) (hp : 0 < p) :
    -deriv (fun j ↦ p - cB / cS * (j * tt / cB - d)) j = tt / cS := by
  have hder : HasDerivAt (fun j ↦ p - cB / cS * (j * tt / cB - d)) _ j :=
    (((((hasDerivAt_id' _).mul_const tt).div_const cB).sub_const d).const_mul (cB / cS)).const_sub p
  rw [hder.deriv]
  field_simp

/-- For the exponential clamp, let y = 1 + (exp(d/uu) − 1)·exp(−j·s/(cB·uu)), taken to be nonzero. The bit-line fall x = d − uu·log y satisfies cB·dx/ds = j·(1 − 1/y), the cell current minus the clamp current j/y. -/
theorem exponential_clamp_bit_line_fall_satisfies_current_balance (cB j s d uu : ℝ) (hcB : 0 < cB) (hj : 0 < j) (hs : 0 < s) (hd : 0 < d) (huu : 0 < uu)
    (hne : 1 + (exp (d / uu) - 1) * exp ((-j) * s / (cB * uu)) ≠ 0) :
    cB * deriv (fun s ↦ d - uu * log (1 + (exp (d / uu) - 1) * exp ((-j) * s / (cB * uu)))) s = j * (1 - 1 / (1 + (exp (d / uu) - 1) * exp ((-j) * s / (cB * uu)))) := by
  have hder : HasDerivAt (fun s ↦ d - uu * log (1 + (exp (d / uu) - 1) * exp ((-j) * s / (cB * uu)))) _ s :=
    (((((((hasDerivAt_id' _).const_mul (-j)).div_const (cB * uu)).exp.const_mul (exp (d / uu) - 1)).const_add 1).log hne).const_mul uu).const_sub d
  rw [hder.deriv]
  grind

end TripCurrentAndGainInClamped
